import Mathlib

/-!
# Gaussian orbitals displaced by a static electric field

Atomic units are used. A Gaussian primitive of exponent a, a homogeneous harmonic polynomial times exp(−a r²), is an eigenfunction of an oscillator with potential 2a²r². A static field of strength Fz along the coordinate z adds Fz·z to the electron's energy.

An oxygen p orbital in H₂O is modelled by three normalised primitives with exponents αᵢ in geometric progression and coefficients cᵢ. The premise is that each is displaced by the field, adding, to first order, a normalised d primitive with coefficient −Fz·bᵢ. The symbols u1, u2, u3 are the logarithms of the displacements per unit field, uᵢ = ln(bᵢ/(cᵢ√αᵢ)). The combination u1 − 2·u2 + u3 tests whether the displacements follow a power law in αᵢ. A misrecorded field strength multiplies all bᵢ by one factor, whose logarithm is lam.
-/

open Real

namespace GaussianOrbitalsDisplacedByAStatic

/-- For positive a and Fz, the oscillator potential along z plus the field term, 2a²z² + Fz·z, equals the same parabola centred at z = −Fz/(4a²) and lowered by Fz²/(8a²). -/
theorem field_shifts_and_lowers_oscillator_potential (z a Fz : ℝ) (ha : 0 < a) (hFz : 0 < Fz) :
    2 * a ^ 2 * z ^ 2 + Fz * z = 2 * a ^ 2 * (z + Fz / (4 * a ^ 2)) ^ 2 - Fz ^ 2 / (8 * a ^ 2) := by
  field_simp
  ring

/-- Adding the same constant lam to all three logarithmic displacements leaves the combination u1 − 2·u2 + u3 unchanged. -/
theorem power_law_test_unchanged_by_common_offset (u1 u2 u3 lam : ℝ) :
    u1 + lam - 2 * (u2 + lam) + (u3 + lam) = u1 - 2 * u2 + u3 := by
  ring

end GaussianOrbitalsDisplacedByAStatic
